import Mathlib

/-!
# Splitting a fixed number of transistor sheets between the n and p tiers of an inverter

An inverter has n parallel sheets in total, m of them p-type and n − m n-type. The ratio y is the saturation current of one fully switched-on n-type sheet divided by that of one p-type sheet, in magnitude. The input is an ideal step, the load capacitance is constant, the switched-off tier carries no current, shared series resistance is zero, and both polarities have the same current shape. Fall and rise delays are the times the output takes to reach half the supply voltage.

With T₀ the fall delay for a single n-type sheet, the sum of the two delays is T₀(1/(n − m) + y/m). If m may vary continuously, the least sum is (T₀/n)(1 + √y)², and the split with equal delays has the sum (T₀/n)·2(1 + y).
-/

open Real

namespace SplittingAFixedNumberOfTransistor

/-- The delay sum of the split with equal delays, divided by the least delay sum, equals 1 plus the square of (√y − 1)/(√y + 1). -/
theorem balanced_delay_sum_over_least_delay_sum (y : ℝ) (hy : 0 < y) :
    2 * (1 + y) / (1 + √y) ^ 2 = 1 + ((√y - 1) / (√y + 1)) ^ 2 := by
  grind

/-- When one sheet is moved from the n tier to the p tier, the delay sum in units of T₀ changes by 1/((n − m)(n − m − 1)) − y/(m(m + 1)). -/
theorem delay_sum_change_on_moving_one_sheet_to_p_tier (y m n : ℝ) (hy : 0 < y) (hm : 0 < m) (hn : 0 < n) (hne : n - m - 1 ≠ 0)
    (hne1 : n - m ≠ 0) (hne2 : (n - m) * (n - m - 1) ≠ 0) :
    1 / (n - m - 1) + y / (m + 1) - 1 / (n - m) - y / m = 1 / ((n - m) * (n - m - 1)) - y / (m * (m + 1)) := by
  field_simp
  ring

end SplittingAFixedNumberOfTransistor
